import Mathlib

/-!
# Hypervirial perturbation coefficients of the cubic–quartic anharmonic oscillator

An anharmonic oscillator has, in units of ħω, the Hamiltonian −½d²/dq² + ½q² + λ·cb·q³ + λ²·cq·q⁴, where q is the displacement in units of √(ħ/mω). The state with v nodes has energy ε, and z = v + ½. The premises are the hypervirial recursion (N ≥ −1)

(N+2)⟨qᴺ⁺²⟩ = 2(N+1)ε⟨qᴺ⟩ − (2N+5)λ·cb·⟨qᴺ⁺³⟩ − 2(N+3)λ²·cq·⟨qᴺ⁺⁴⟩ + ¼(N+1)N(N−1)⟨qᴺ⁻²⟩,

the Hellmann–Feynman relation dε/dλ = cb·⟨q³⟩ + 2λ·cq·⟨q⁴⟩, and asymptotic expansions in λ. Here ε = z + e2·λ² + e4·λ⁴ + …, and MNj is the coefficient of λʲ in ⟨qᴺ⟩: for example, M31 is the coefficient of λ in ⟨q³⟩. By parity, MNj vanishes for odd N+j.

Each theorem takes closed forms of the coefficients as hypotheses, assumes z, cb and cq positive, and checks algebraically that these forms satisfy one relation at one order in λ.
-/

open Real

namespace HypervirialPerturbationCoefficientsOfTheCubic

/-- With M20 = z, the recursion for N = 2 at order zero gives the harmonic value of ⟨q⁴⟩, M40 = 3z²/2 + 3/8. -/
theorem fourth_moment_order_zero (z M20 M40 : ℝ) (hz : 0 < z) (eM20 : M20 = z) (eM40 : M40 = 3 * z ^ 2 / 2 + 3 / 8) :
    (6 * z * M20 + 3 / 2) / 4 = M40 := by
  subst eM40 eM20
  ring

/-- With the closed forms of M20 and M40, the recursion for N = 4 at order zero gives the harmonic value of ⟨q⁶⟩, M60 = 5z³/2 + 25z/8. -/
theorem sixth_moment_order_zero (z M20 M40 M60 : ℝ) (hz : 0 < z) (eM20 : M20 = z) (eM40 : M40 = 3 * z ^ 2 / 2 + 3 / 8)
    (eM60 : M60 = 5 * z ^ 3 / 2 + 25 * z / 8) :
    (10 * z * M40 + 15 * M20) / 6 = M60 := by
  subst eM60 eM40 eM20
  ring

/-- With M11 = −3·cb·z and the closed form of M40, the recursion for N = 1 gives the first-order coefficient of ⟨q³⟩, M31 = −cb·(15z²/2 + 7/8). -/
theorem third_moment_order_one (z cb M11 M31 M40 : ℝ) (hz : 0 < z) (hcb : 0 < cb) (eM11 : M11 = (-3) * cb * z)
    (eM31 : M31 = (-cb) * (15 * z ^ 2 / 2 + 7 / 8)) (eM40 : M40 = 3 * z ^ 2 / 2 + 3 / 8) :
    (4 * z * M11 - 7 * cb * M40) / 3 = M31 := by
  subst eM40 eM31 eM11
  ring

/-- With the closed forms of M11, M31 and M60, the recursion for N = 3 gives the first-order coefficient of ⟨q⁵⟩, M51 = −cb·(35z³/2 + 95z/8). -/
theorem fifth_moment_order_one (z cb M11 M31 M51 M60 : ℝ) (hz : 0 < z) (hcb : 0 < cb) (eM11 : M11 = (-3) * cb * z)
    (eM31 : M31 = (-cb) * (15 * z ^ 2 / 2 + 7 / 8))
    (eM51 : M51 = (-cb) * (35 * z ^ 3 / 2 + 95 * z / 8))
    (eM60 : M60 = 5 * z ^ 3 / 2 + 25 * z / 8) :
    (8 * z * M31 - 11 * cb * M60 + 6 * M11) / 5 = M51 := by
  subst eM60 eM51 eM31 eM11
  ring

/-- With the closed forms of M31 and M40, the Hellmann–Feynman expression (cb·M31 + 2·cq·M40)/2 equals the second-order energy coefficient e2 = −cb²·(15z²/4 + 7/16) + cq·(3z²/2 + 3/8). -/
theorem energy_order_two (z cb cq M31 M40 e2 : ℝ) (hz : 0 < z) (hcb : 0 < cb) (hcq : 0 < cq)
    (eM31 : M31 = (-cb) * (15 * z ^ 2 / 2 + 7 / 8)) (eM40 : M40 = 3 * z ^ 2 / 2 + 3 / 8)
    (ee2 : e2 = (-cb ^ 2) * (15 * z ^ 2 / 4 + 7 / 16) + cq * (3 * z ^ 2 / 2 + 3 / 8)) :
    (cb * M31 + 2 * cq * M40) / 2 = e2 := by
  subst ee2 eM40 eM31
  ring

/-- With the closed forms of e2, M31 and M40, the recursion for N = 0 gives the second-order coefficient of ⟨q²⟩, M22 = cb²·(15z² + 7/4) − cq·(3z² + 3/4). -/
theorem second_moment_order_two (z cb cq M22 M31 M40 e2 : ℝ) (hz : 0 < z) (hcb : 0 < cb) (hcq : 0 < cq)
    (eM22 : M22 = cb ^ 2 * (15 * z ^ 2 + 7 / 4) - cq * (3 * z ^ 2 + 3 / 4))
    (eM31 : M31 = (-cb) * (15 * z ^ 2 / 2 + 7 / 8)) (eM40 : M40 = 3 * z ^ 2 / 2 + 3 / 8)
    (ee2 : e2 = (-cb ^ 2) * (15 * z ^ 2 / 4 + 7 / 16) + cq * (3 * z ^ 2 / 2 + 3 / 8)) :
    (2 * e2 - 5 * cb * M31 - 6 * cq * M40) / 2 = M22 := by
  subst ee2 eM40 eM31 eM22
  ring

/-- With the closed forms of e2, M20, M22, M51 and M60, the recursion for N = 2 gives the second-order coefficient of ⟨q⁴⟩, M42 = cb²·(225z³/4 + 459z/16) − cq·(17z³/2 + 67z/8). -/
theorem fourth_moment_order_two (z cb cq M20 M22 M42 M51 M60 e2 : ℝ) (hz : 0 < z) (hcb : 0 < cb) (hcq : 0 < cq)
    (eM20 : M20 = z) (eM22 : M22 = cb ^ 2 * (15 * z ^ 2 + 7 / 4) - cq * (3 * z ^ 2 + 3 / 4))
    (eM42 : M42 = cb ^ 2 * (225 * z ^ 3 / 4 + 459 * z / 16) - cq * (17 * z ^ 3 / 2 + 67 * z / 8))
    (eM51 : M51 = (-cb) * (35 * z ^ 3 / 2 + 95 * z / 8))
    (eM60 : M60 = 5 * z ^ 3 / 2 + 25 * z / 8)
    (ee2 : e2 = (-cb ^ 2) * (15 * z ^ 2 / 4 + 7 / 16) + cq * (3 * z ^ 2 / 2 + 3 / 8)) :
    (6 * z * M22 + 6 * e2 * M20 - 9 * cb * M51 - 10 * cq * M60) / 4 = M42 := by
  subst ee2 eM60 eM51 eM42 eM22 eM20
  ring

/-- With the closed forms of M22 and M31, the recursion for N = −1 (vanishing mean force) gives the third-order coefficient of ⟨q⟩, M13 = −cb³·(45z² + 21/4) + cb·cq·(39z² + 23/4). -/
theorem mean_displacement_order_three (z cb cq M13 M22 M31 : ℝ) (hz : 0 < z) (hcb : 0 < cb) (hcq : 0 < cq)
    (eM13 : M13 = (-cb ^ 3) * (45 * z ^ 2 + 21 / 4) + cb * cq * (39 * z ^ 2 + 23 / 4))
    (eM22 : M22 = cb ^ 2 * (15 * z ^ 2 + 7 / 4) - cq * (3 * z ^ 2 + 3 / 4))
    (eM31 : M31 = (-cb) * (15 * z ^ 2 / 2 + 7 / 8)) :
    (-3) * cb * M22 - 4 * cq * M31 = M13 := by
  subst eM31 eM22 eM13
  ring

/-- With the closed forms of e2, M11, M13, M42 and M51, the recursion for N = 1 gives the third-order coefficient of ⟨q³⟩, M33 = −cb³·(705z³/4 + 1155z/16) + cb·cq·(225z³/2 + 459z/8). -/
theorem third_moment_order_three (z cb cq M11 M13 M33 M42 M51 e2 : ℝ) (hz : 0 < z) (hcb : 0 < cb) (hcq : 0 < cq)
    (eM11 : M11 = (-3) * cb * z)
    (eM13 : M13 = (-cb ^ 3) * (45 * z ^ 2 + 21 / 4) + cb * cq * (39 * z ^ 2 + 23 / 4))
    (eM33 : M33 = (-cb ^ 3) * (705 * z ^ 3 / 4 + 1155 * z / 16) + cb * cq * (225 * z ^ 3 / 2 + 459 * z / 8))
    (eM42 : M42 = cb ^ 2 * (225 * z ^ 3 / 4 + 459 * z / 16) - cq * (17 * z ^ 3 / 2 + 67 * z / 8))
    (eM51 : M51 = (-cb) * (35 * z ^ 3 / 2 + 95 * z / 8))
    (ee2 : e2 = (-cb ^ 2) * (15 * z ^ 2 / 4 + 7 / 16) + cq * (3 * z ^ 2 / 2 + 3 / 8)) :
    (4 * z * M13 + 4 * e2 * M11 - 7 * cb * M42 - 8 * cq * M51) / 3 = M33 := by
  subst ee2 eM51 eM42 eM33 eM13 eM11
  ring

/-- With the closed forms of M33 and M42, the Hellmann–Feynman expression (cb·M33 + 2·cq·M42)/4 equals the fourth-order energy coefficient e4 = −cb⁴·(705z³/16 + 1155z/64) + cb²·cq·(225z³/4 + 459z/16) − cq²·(17z³/4 + 67z/16). -/
theorem energy_order_four (z cb cq M33 M42 e4 : ℝ) (hz : 0 < z) (hcb : 0 < cb) (hcq : 0 < cq)
    (eM33 : M33 = (-cb ^ 3) * (705 * z ^ 3 / 4 + 1155 * z / 16) + cb * cq * (225 * z ^ 3 / 2 + 459 * z / 8))
    (eM42 : M42 = cb ^ 2 * (225 * z ^ 3 / 4 + 459 * z / 16) - cq * (17 * z ^ 3 / 2 + 67 * z / 8))
    (ee4 : e4 = (-cb ^ 4) * (705 * z ^ 3 / 16 + 1155 * z / 64) + cb ^ 2 * cq * (225 * z ^ 3 / 4 + 459 * z / 16) - cq ^ 2 * (17 * z ^ 3 / 4 + 67 * z / 16)) :
    (cb * M33 + 2 * cq * M42) / 4 = e4 := by
  subst ee4 eM42 eM33
  ring

end HypervirialPerturbationCoefficientsOfTheCubic
